import Mathlib

/-!
# Gettering of a metal impurity from a silicon wafer by a liquid Al–Si layer

A silicon wafer of thickness w carries a liquid Al–Si layer of thickness t, which takes up a dissolved metal impurity. At equilibrium both phases are uniform, and the impurity concentration (atoms per volume) in the layer is s times that in the silicon, with s constant. No impurity atoms leave the wafer and layer, and the layer stays unsaturated.

With g = s·t/w, an initially clean layer leaves the fraction 1/(1 + g) of the initial impurity concentration in the silicon. If the silicon starts with q impurity atoms per area and the layer is clean, the final concentration in the silicon is q/(w + s·t). If silicon and layer start with the concentrations c0 and b, it is (c0·w + b·t)/(w + s·t).
-/

open Real

namespace GetteringOfAMetalImpurityFrom

/-- Replacing the remaining fraction 1/(1 + g) by 1 gives a relative error of g. -/
theorem rel_error_of_one (g : ℝ) (hg : 0 < g) :
    (1 - 1 / (1 + g)) * (1 + g) = g := by
  field_simp
  ring

/-- Replacing the remaining fraction 1/(1 + g) by 1 − g gives a relative error of −g². -/
theorem rel_error_of_one_sub_g (g : ℝ) (hg : 0 < g) :
    (1 - g - 1 / (1 + g)) * (1 + g) = -g ^ 2 := by
  field_simp
  ring

/-- Replacing the remaining fraction 1/(1 + g) by 1/g gives a relative error of 1/g. -/
theorem rel_error_of_inv_g (g : ℝ) (hg : 0 < g) :
    (1 / g - 1 / (1 + g)) * (1 + g) = 1 / g := by
  field_simp
  ring

/-- Replacing the remaining fraction 1/(1 + g) by 1/g − 1/g² gives a relative error of −1/g². -/
theorem rel_error_of_inv_g_sub_inv_g_sq (g : ℝ) (hg : 0 < g) :
    (1 / g - 1 / g ^ 2 - 1 / (1 + g)) * (1 + g) = (-1) / g ^ 2 := by
  field_simp
  ring

/-- The local exponent of the remaining fraction 1/(1 + g) with respect to g, its logarithmic derivative times g, is −g/(1 + g). -/
theorem local_exponent_of_remaining_fraction (g : ℝ) (hg : 0 < g) :
    g * deriv (fun g ↦ log (1 / (1 + g))) g = (-g) / (1 + g) := by
  have hder : HasDerivAt (fun g ↦ log (1 / (1 + g))) _ g :=
    ((hasDerivAt_const _ 1).fun_div ((hasDerivAt_id' _).const_add 1) (by positivity)).log (by positivity)
  rw [hder.deriv]
  field_simp
  ring

/-- At a fixed amount q of metal per area, the derivative of the final concentration in the silicon with respect to the silicon thickness w is −q/(s·t)² at w = 0. -/
theorem deriv_final_concentration_at_zero_silicon_thickness (s t q : ℝ) (hs : 0 < s) (ht : 0 < t) (hq : 0 < q) (hne : 0 + s * t ≠ 0) :
    deriv (fun w ↦ q / (w + s * t)) 0 = (-q) / (s * t) ^ 2 := by
  have hder : HasDerivAt (fun w ↦ q / (w + s * t)) _ 0 :=
    (hasDerivAt_const _ q).fun_div ((hasDerivAt_id' _).add_const (s * t)) (by positivity)
  rw [hder.deriv]
  ring

/-- For a layer that starts with impurity concentration b, the derivative of the final concentration in the silicon with respect to the layer thickness t is −(s·c0 − b)/w at t = 0. -/
theorem deriv_final_concentration_at_zero_layer_thickness (s w c0 b : ℝ) (hs : 0 < s) (hw : 0 < w) (hc0 : 0 < c0) (hb : 0 < b)
    (hne : w + s * 0 ≠ 0) :
    deriv (fun t ↦ (c0 * w + b * t) / (w + s * t)) 0 = (-(s * c0 - b)) / w := by
  have hder : HasDerivAt (fun t ↦ (c0 * w + b * t) / (w + s * t)) _ 0 :=
    (((hasDerivAt_id' _).const_mul b).const_add (c0 * w)).fun_div (((hasDerivAt_id' _).const_mul s).const_add w) (by positivity)
  rw [hder.deriv]
  field_simp
  ring

end GetteringOfAMetalImpurityFrom
